import Mathlib

/-!
# Advance of a polymer suppressor front in an annular via

A suppressor polymer diffuses from a stirred bath into an annular via with fixed, initially bare copper walls. Adsorption is rapid and irreversible, and the concentration is uniform across the gap. The walls are saturated down to a front, where the concentration is zero, and bare below it. Neglecting the change in dissolved polymer makes the concentration profile behind the front linear.

Here x is the depth from the mouth, tau the time, Ds the polymer's diffusion coefficient, Cs its fixed concentration at the mouth, and Gs the saturation coverage (amount per wall area). The front's depth is z in the concentration profile and zf as its value at time tau. The gap width g is the outer radius minus the inner radius, so g/2 is the cross-sectional area divided by the total wall perimeter. All quantities are positive.
-/

open Real

namespace AdvanceOfAPolymerSuppressorFront

/-- For the linear concentration profile Cs·(1 − x/z), the diffusive flux, −Ds times the derivative of the concentration with respect to x, equals Ds·Cs/z, independent of the depth x. -/
theorem diffusive_flux_of_linear_profile (x z Ds Cs : ℝ) (hx : 0 < x) (hz : 0 < z) (hDs : 0 < Ds) (hCs : 0 < Cs) :
    (-Ds) * deriv (fun x ↦ Cs * (1 - x / z)) x = Ds * Cs / z := by
  have hder : HasDerivAt (fun x ↦ Cs * (1 - x / z)) _ x :=
    (((hasDerivAt_id' _).div_const z).const_sub 1).const_mul Cs
  rw [hder.deriv]
  ring

/-- The front depth zf = √(g·Ds·Cs·tau/Gs) satisfies Gs·dzf/dtau = (g/2)·Ds·Cs/zf: per unit wall perimeter, the rate of polymer uptake at the advancing front equals the rate of diffusive supply. -/
theorem sqrt_time_front_satisfies_uptake_balance (tau g Ds Cs Gs zf : ℝ) (htau : 0 < tau) (hg : 0 < g) (hDs : 0 < Ds) (hCs : 0 < Cs)
    (hGs : 0 < Gs) (ezf : zf = √(g * Ds * Cs * tau / Gs)) :
    Gs * deriv (fun tau ↦ √(g * Ds * Cs * tau / Gs)) tau = g / 2 * Ds * Cs / zf := by
  subst ezf
  have hder : HasDerivAt (fun tau ↦ √(g * Ds * Cs * tau / Gs)) _ tau :=
    (((hasDerivAt_id' _).const_mul (g * Ds * Cs)).div_const Gs).sqrt (by positivity)
  rw [hder.deriv]
  field_simp

end AdvanceOfAPolymerSuppressorFront
